import Mathlib

/-!
# Semicircle law and reflection of the Hall conductivity at a quantum Hall transition

A two-dimensional electron layer is modelled as an isotropic mixture of a Hall liquid and an insulator with equal Hall resistivities. Transport is steady, linear and local. The mixture has longitudinal resistivity r > 0 and Hall resistivity q > 0, the latter equal to that of both phases (3h/e² for the 1/3 liquid).

With ε the matrix with rows (0, 1) and (−1, 0), the signs are fixed by E = (r + qε)j and j = (σxx − σH ε)E, for electric field E and current density j. Inversion gives the longitudinal conductivity σxx = r/(r² + q²) and the Hall conductivity σH = q/(r² + q²), which is the yx entry of the conductivity tensor.

For a transition between Hall conductivities s1 and s2, with 0 < s1 < s2, one sets 1/q = s2 − s1 and adds s1 to σH.
-/

open Real

namespace SemicircleLawAndReflectionOfThe

/-- For positive r, q and s1, the longitudinal conductivity r/(r² + q²) and the shifted Hall conductivity s1 + q/(r² + q²) lie on the circle of radius 1/(2q) centred at longitudinal conductivity 0 and Hall conductivity (2·s1 + 1/q)/2. -/
theorem shifted_conductivities_lie_on_semicircle (r q s1 : ℝ) (hr : 0 < r) (hq : 0 < q) (hs1 : 0 < s1) :
    (r / (r ^ 2 + q ^ 2)) ^ 2 + (s1 + q / (r ^ 2 + q ^ 2) - (2 * s1 + 1 / q) / 2) ^ 2 = (1 / (2 * q)) ^ 2 := by
  field_simp
  ring

/-- For positive r and q, replacing the longitudinal resistivity r by q²/r at fixed Hall resistivity q turns the Hall conductivity σH = q/(r² + q²) into 1/q − σH. -/
theorem resistivity_inversion_reflects_hall_conductivity (r q : ℝ) (hr : 0 < r) (hq : 0 < q) :
    q / ((q ^ 2 / r) ^ 2 + q ^ 2) = 1 / q - q / (r ^ 2 + q ^ 2) := by
  field_simp
  ring

end SemicircleLawAndReflectionOfThe
